import Mathlib

/-!
# Line weights of a hole state coupled to a uniform ladder of levels

A one-hole state of orbital energy ε couples with equal strength Vs to an infinite ladder of two-hole–one-particle levels E₀ + n·ds, of spacing ds. Put ks = π·Vs/ds and Γ/2 = π·Vs²/ds. The following is taken as given. The self-energy at energy ω is Σ = (Γ/2)·cot(π(ω − E₀)/ds). Ionisation lines satisfy ω − ε = Σ and have weight 1/(1 − dΣ/dω). With y = (ω − ε)/ds, line k solves φ(y) = k + 1/2 − β, where φ(y) = y + arctan(πy/ks²)/π is the phase function and β = (ε − E₀)/ds the ladder offset. Averaged uniformly over β, the number of lines per unit y is dφ/dy. The variable w means ω − E₀ in the first theorem and ω − ε in the last.
-/

open Real

namespace LineWeightsOfAHoleState

/-- For the self-energy Σ(w) = (Γ/2)·cot(πw/ds), at w = ω − E₀ > 0 away from the ladder levels, the weight expression 1/(1 − dΣ/dw) equals Vs²/(Σ² + Vs² + (Γ/2)²). -/
theorem weight_in_terms_of_self_energy (Vs ds w : ℝ) (hVs : 0 < Vs) (hds : 0 < ds) (hw : 0 < w)
    (hne : 1 - deriv (fun w ↦ π * Vs ^ 2 / ds * cos (π * w / ds) / sin (π * w / ds)) w ≠ 0)
    (hne1 : sin (π * w / ds) ≠ 0)
    (hne2 : (π * Vs ^ 2 / ds * cos (π * w / ds) / sin (π * w / ds)) ^ 2 + Vs ^ 2 + (π * Vs ^ 2 / ds) ^ 2 ≠ 0) :
    1 / (1 - deriv (fun w ↦ π * Vs ^ 2 / ds * cos (π * w / ds) / sin (π * w / ds)) w) = Vs ^ 2 / ((π * Vs ^ 2 / ds * cos (π * w / ds) / sin (π * w / ds)) ^ 2 + Vs ^ 2 + (π * Vs ^ 2 / ds) ^ 2) := by
  have hder : HasDerivAt (fun w ↦ π * Vs ^ 2 / ds * cos (π * w / ds) / sin (π * w / ds)) _ w :=
    ((((hasDerivAt_id' _).const_mul π).div_const ds).cos.const_mul (π * Vs ^ 2 / ds)).fun_div (((hasDerivAt_id' _).const_mul π).div_const ds).sin hne1
  rw [hder.deriv]
  grind

/-- The Lorentzian envelope of the weights, Vs²/((ω − ε)² + Vs² + (Γ/2)²) with ω − ε = y·ds, equals κ²/(κ² + κ⁴ + π²y²), where κ = π·Vs/ds. -/
theorem weight_envelope_in_reduced_variables (Vs ds y : ℝ) (hVs : 0 < Vs) (hds : 0 < ds)
    (hne : (y * ds) ^ 2 + Vs ^ 2 + (π * Vs ^ 2 / ds) ^ 2 ≠ 0)
    (hne1 : (π * Vs / ds) ^ 2 + (π * Vs / ds) ^ 4 + π ^ 2 * y ^ 2 ≠ 0) :
    Vs ^ 2 / ((y * ds) ^ 2 + Vs ^ 2 + (π * Vs ^ 2 / ds) ^ 2) = (π * Vs / ds) ^ 2 / ((π * Vs / ds) ^ 2 + (π * Vs / ds) ^ 4 + π ^ 2 * y ^ 2) := by
  field_simp
  ring

/-- The phase function φ(y) = y + arctan(πy/ks²)/π has the derivative dφ/dy = 1 + ks²/(ks⁴ + π²y²). -/
theorem phase_function_slope (ks y : ℝ) (hks : 0 < ks) (hne : ks ^ 4 + π ^ 2 * y ^ 2 ≠ 0) :
    deriv (fun y ↦ y + arctan (π * y / ks ^ 2) / π) y = 1 + ks ^ 2 / (ks ^ 4 + π ^ 2 * y ^ 2) := by
  have hder : HasDerivAt (fun y ↦ y + arctan (π * y / ks ^ 2) / π) _ y :=
    (hasDerivAt_id' _).fun_add ((((hasDerivAt_id' _).const_mul π).div_const (ks ^ 2)).arctan.div_const π)
  rw [hder.deriv]
  field_simp

/-- The weight envelope ks²/(ks² + ks⁴ + π²y²), multiplied by the mean line density dφ/dy, equals ks²/(ks⁴ + π²y²). -/
theorem weight_envelope_times_phase_slope (ks y : ℝ) (hks : 0 < ks) (hne : ks ^ 2 + ks ^ 4 + π ^ 2 * y ^ 2 ≠ 0)
    (hne1 : ks ^ 4 + π ^ 2 * y ^ 2 ≠ 0) :
    ks ^ 2 / (ks ^ 2 + ks ^ 4 + π ^ 2 * y ^ 2) * deriv (fun y ↦ y + arctan (π * y / ks ^ 2) / π) y = ks ^ 2 / (ks ^ 4 + π ^ 2 * y ^ 2) := by
  have hder : HasDerivAt (fun y ↦ y + arctan (π * y / ks ^ 2) / π) _ y :=
    (hasDerivAt_id' _).fun_add ((((hasDerivAt_id' _).const_mul π).div_const (ks ^ 2)).arctan.div_const π)
  rw [hder.deriv]
  field_simp
  ring

/-- For w = ω − ε > 0, the mean weight per unit y, κ²/(κ⁴ + π²y²) with κ = π·Vs/ds and y = w/ds, divided by the spacing ds, equals (Γ/2)/(π(w² + (Γ/2)²)), the Lorentzian of full width Γ = 2π·Vs²/ds. -/
theorem mean_weight_per_energy_is_lorentzian (Vs ds w : ℝ) (hVs : 0 < Vs) (hds : 0 < ds) (hw : 0 < w) :
    (π * Vs / ds) ^ 2 / ((π * Vs / ds) ^ 4 + π ^ 2 * (w / ds) ^ 2) / ds = π * Vs ^ 2 / ds / (π * (w ^ 2 + (π * Vs ^ 2 / ds) ^ 2)) := by
  field_simp
  ring

end LineWeightsOfAHoleState
